import Mathlib

/-!
# Conductivity of a metal film with one perfectly specular face

A metal film carries a current along its plane. In Fuchs–Sondheimer theory, with a degenerate free-electron gas and one constant relaxation time, the response φ of the electrons to the field is measured relative to its bulk value, so φ = 1 in the bulk. Here z is the height above the lower face, D the film thickness, L the bulk mean free path, and u = |v_z|/v_F the size of the velocity component normal to the film, divided by the Fermi speed. A and B are the amplitudes of the surface terms in φ for electrons moving up and down.

Two kinds of film are compared: one with specularity p at the lower face and a perfectly specular upper face, of thickness d, and films with equal specularity on both faces. Throughout, X = exp(−d/(L·u)).
-/

open Real

namespace ConductivityOfAMetalFilmWith

/-- For electrons moving up, the response φ = 1 − A·exp(−z/(L·u)) satisfies the transport equation u·L·dφ/dz + φ = 1. -/
theorem upward_response_solves_transport_equation (u z L A : ℝ) (hu : 0 < u) (hz : 0 < z) (hL : 0 < L) (hA : 0 < A) :
    u * L * deriv (fun z ↦ 1 - A * exp ((-z) / (L * u))) z + 1 - A * exp ((-z) / (L * u)) = 1 := by
  have hder : HasDerivAt (fun z ↦ 1 - A * exp ((-z) / (L * u))) _ z :=
    (((hasDerivAt_id' _).fun_neg.div_const (L * u)).exp.const_mul A).const_sub 1
  rw [hder.deriv]
  field_simp
  ring

/-- For electrons moving down, the response φ = 1 − B·exp(−(D − z)/(L·u)) satisfies the transport equation −u·L·dφ/dz + φ = 1. -/
theorem downward_response_solves_transport_equation (u z L D B : ℝ) (hu : 0 < u) (hz : 0 < z) (hL : 0 < L) (hD : 0 < D) (hB : 0 < B) :
    (-u) * L * deriv (fun z ↦ 1 - B * exp ((-(D - z)) / (L * u))) z + 1 - B * exp ((-(D - z)) / (L * u)) = 1 := by
  have hder : HasDerivAt (fun z ↦ 1 - B * exp ((-(D - z)) / (L * u))) _ z :=
    ((((hasDerivAt_id' _).const_sub D).fun_neg.div_const (L * u)).exp.const_mul B).const_sub 1
  rw [hder.deriv]
  field_simp
  ring

/-- For a film of thickness d whose upper face is perfect, the surface amplitudes are (1 − p)/(1 − pX²) for electrons moving up and X times this for electrons moving down. Their sum times 1 − X equals (1 − p)(1 − X²)/(1 − pX²). -/
theorem loss_factor_with_perfect_upper_face (p X : ℝ) (hp : 0 < p) (hX : 0 < X) (hne : 1 - p * X ^ 2 ≠ 0) :
    (1 - X) * ((1 - p) / (1 - p * X ^ 2) + (1 - p) * X / (1 - p * X ^ 2)) = (1 - p) * (1 - X ^ 2) / (1 - p * X ^ 2) := by
  ring

/-- For a film of thickness 2d with specularity p on both faces, the surface amplitude (1 − p + p(1 − p)X²)/(1 − p²X⁴) reduces to (1 − p)/(1 − pX²). -/
theorem amplitude_in_symmetric_film_of_double_thickness (p X : ℝ) (hp : 0 < p) (hX : 0 < X) (hne : 1 - p ^ 2 * X ^ 4 ≠ 0)
    (hne1 : 1 - p * X ^ 2 ≠ 0) :
    (1 - p + p * (1 - p) * X ^ 2) / (1 - p ^ 2 * X ^ 4) = (1 - p) / (1 - p * X ^ 2) := by
  field_simp
  ring

/-- The fraction (1 − X²)/(1 − pX²), which appears in the conductivity loss of the film with a perfect upper face, equals 1 minus (1 − p)X²/(1 − pX²). -/
theorem loss_fraction_as_one_minus_remainder (p X : ℝ) (hp : 0 < p) (hX : 0 < X) (hne : 1 - p * X ^ 2 ≠ 0) :
    1 - (1 - p) * X ^ 2 / (1 - p * X ^ 2) = (1 - X ^ 2) / (1 - p * X ^ 2) := by
  field_simp
  ring

/-- At thickness d and fixed u, the conductivity losses with specularity p on both faces and with a perfect upper face are in the ratio 2(1 − pX²) to (1 + X)(1 − pX). The first of these terms minus the second is (1 − X)(1 + pX). -/
theorem loss_comparison_with_p_on_both_faces (p X : ℝ) (hp : 0 < p) (hX : 0 < X) :
    2 * (1 - p * X ^ 2) - (1 + X) * (1 - p * X) = (1 - X) * (1 + p * X) := by
  ring

/-- At thickness d and fixed u, the conductivity losses with a perfect upper face and with the mean specularity (1 + p)/2 on both faces are in the ratio (1 + X)(1 − (1 + p)X/2) to 1 − pX². The first of these terms minus the second is (1 − p)X(1 − X)/2. -/
theorem loss_comparison_with_mean_specularity (p X : ℝ) (hp : 0 < p) (hX : 0 < X) :
    (1 + X) * (1 - (1 + p) / 2 * X) - (1 - p * X ^ 2) = (1 - p) / 2 * X * (1 - X) := by
  ring

end ConductivityOfAMetalFilmWith
